import Mathlib

/-!
# Bipolar gate stress with unequal time exponents: identities for the AC lifetime

A square wave stresses a gate dielectric, with positive voltage for a fraction D of each period. Both polarities create the same defects, without recovery. Breakdown occurs at normalized defect density x = 1. Constant positive or negative stress gives x = (t/t₊)^na or x = (t/t₋)^nb, with DC lifetimes t₊, t₋ and time exponents na, nb. The generation rate depends only on the present x and voltage: dx/dt = 1/(t₊·pa) or 1/(t₋·pb), where pa = x^(1/na−1)/na and pb = x^(1/nb−1)/nb.

Reciprocal addition predicts the lifetime t₀, with 1/t₀ = D/t₊+(1−D)/t₋. The positive polarity has weight w = D·t₀/t₊, the negative 1−w. In the high-frequency limit, the AC lifetime divided by t₀ is the integral over 0<x<1 of the weighted harmonic mean of pa and pb; their weighted arithmetic mean integrates to 1. The relative exponent mismatch is δ = 2(na−nb)/(na+nb), and the mean inverse exponent is m = (1/na+1/nb)/2.
-/

open Real

namespace BipolarGateStressWithUnequalTime

/-- For positive pa, pb and w, and nonzero denominators, the arithmetic mean of pa and pb with weights w and 1−w exceeds their harmonic mean with the same weights by the signed amount w(1−w)(pa−pb)²/(w·pb+(1−w)·pa). -/
theorem arithmetic_mean_sub_harmonic_mean (pa pb w : ℝ) (hpa : 0 < pa) (hpb : 0 < pb) (hw : 0 < w)
    (hne : w / pa + (1 - w) / pb ≠ 0) (hne1 : w * pb + (1 - w) * pa ≠ 0) :
    w * pa + (1 - w) * pb - 1 / (w / pa + (1 - w) / pb) = w * (1 - w) * (pa - pb) ^ 2 / (w * pb + (1 - w) * pa) := by
  grind

/-- The inverse time exponent of the positive polarity, 1/na, equals m(1−δ/2). -/
theorem positive_polarity_inverse_exponent_from_mismatch (na nb : ℝ) (hna : 0 < na) (hnb : 0 < nb) :
    (1 / na + 1 / nb) / 2 * (1 - (na - nb) / (na + nb)) = 1 / na := by
  field_simp
  ring

/-- The inverse time exponent of the negative polarity, 1/nb, equals m(1+δ/2). -/
theorem negative_polarity_inverse_exponent_from_mismatch (na nb : ℝ) (hna : 0 < na) (hnb : 0 < nb) :
    (1 / na + 1 / nb) / 2 * (1 + (na - nb) / (na + nb)) = 1 / nb := by
  field_simp
  ring

/-- The product w(1−w) of the two polarity weights equals 1/4 minus the squared deviation of w from 1/2. -/
theorem weight_product_eq_quarter_sub_square (w : ℝ) (hw : 0 < w) :
    w * (1 - w) = 1 / 4 - (w - 1 / 2) ^ 2 := by
  ring

end BipolarGateStressWithUnequalTime
